import Mathlib

/-!
# Langevin motion at a double-well barrier: scaled potential and response functions

A classical particle of mass m moves with friction rate γ and a zero-mean random force at temperature T in the potential W = E(1 − q²/a²)². The barrier frequency is ω = √(4E/(ma²)). Put w = E/(k_BT) and z = q/ℓ, with thermal length ℓ = √(k_BT/m)/ω = a/(2√w).

For a high barrier, the quartic term is dropped near the top. The mean position at time t is then q(0)χ(t) + q̇(0)G(t), where χ and G combine exp(λt) and exp(−μt); λ > 0 and −μ are the roots of r² + γr = ω².

In the theorems, x = ωt is the scaled time and kk = λ/ω is the Kramers factor, so 1/kk = μ/ω and 1/kk − kk = γ/ω. Gs = ωG is the scaled response to the initial velocity, and chis = χ is the response to the initial position.
-/

open Real

namespace LangevinMotionAtADoubleWell

/-- For positive z and w, the double-well potential in units of k_BT, w(1 − z²/(4w))², equals the barrier height w, minus the parabolic term z²/2, plus the quartic term z⁴/(16w). -/
theorem scaled_double_well_potential_expansion (z w : ℝ) (hz : 0 < z) (hw : 0 < w) :
    w * (1 - z ^ 2 / (4 * w)) ^ 2 = w - z ^ 2 / 2 + z ^ 4 / (16 * w) := by
  field_simp
  ring

/-- For positive x and kk, the given two-exponential response functions of the parabolic barrier satisfy dGs/dx + (1/kk − kk)·Gs = chis. This is the scaled form of dG/dt + γG = χ. -/
theorem position_response_eq_deriv_velocity_response_add_friction_term (x kk Gs chis : ℝ) (hx : 0 < x) (hkk : 0 < kk)
    (eGs : Gs = (exp (kk * x) - exp ((-x) / kk)) / (kk + 1 / kk))
    (echis : chis = (exp (kk * x) / kk + kk * exp ((-x) / kk)) / (kk + 1 / kk)) :
    deriv (fun x ↦ (exp (kk * x) - exp ((-x) / kk)) / (kk + 1 / kk)) x + (1 / kk - kk) * Gs = chis := by
  subst echis eGs
  have hder : HasDerivAt (fun x ↦ (exp (kk * x) - exp ((-x) / kk)) / (kk + 1 / kk)) _ x :=
    (((hasDerivAt_id' _).const_mul kk).exp.fun_sub ((hasDerivAt_id' _).fun_neg.div_const kk).exp).div_const (kk + 1 / kk)
  rw [hder.deriv]
  ring

/-- For positive x and kk, the derivative of the two-exponential position response χ with respect to the scaled time x equals Gs. This is the scaled form of dχ/dt = ω²G. -/
theorem deriv_position_response_eq_scaled_velocity_response (x kk Gs : ℝ) (hx : 0 < x) (hkk : 0 < kk)
    (eGs : Gs = (exp (kk * x) - exp ((-x) / kk)) / (kk + 1 / kk)) :
    deriv (fun x ↦ (exp (kk * x) / kk + kk * exp ((-x) / kk)) / (kk + 1 / kk)) x = Gs := by
  subst eGs
  have hder : HasDerivAt (fun x ↦ (exp (kk * x) / kk + kk * exp ((-x) / kk)) / (kk + 1 / kk)) _ x :=
    ((((hasDerivAt_id' _).const_mul kk).exp.div_const kk).fun_add (((hasDerivAt_id' _).fun_neg.div_const kk).exp.const_mul kk)).div_const (kk + 1 / kk)
  rw [hder.deriv]
  field_simp
  ring

end LangevinMotionAtADoubleWell
